import Mathlib

/-!
# Closing time of a GaAs ridge top with faster or slower side facets

A GaAs ridge along [100] has a flat (001) top between the side facets (011) and (01̄1). The top grows at normal speed v_t and both sides at normal speed v_s. These speeds are constant in time, no further facets appear, and each side meets the top until closure. The angle between the outward normals of side and top is θ = 45°, and the initial width of the top is w₀.

W = w₀ sin θ / 2 is half the initial width times sin θ. y = v_t cos θ − v_s is the margin by which the side speed lies below the limit for closure. The top closes after the time W/y. b is the size of the step by which v_s is raised or lowered, with v_t fixed.
-/

open Real

namespace ClosingTimeOfAGaasRidge

/-- If the normal speed of both sides is raised by b, with b < y, the top closes later by the original closing time W/y multiplied by b/(y − b). -/
theorem closing_delay_of_faster_sides (W y b : ℝ) (hW : 0 < W) (hy : 0 < y) (hb : 0 < b) (hne : y - b ≠ 0) :
    W / (y - b) - W / y = W / y * b / (y - b) := by
  field_simp
  ring

/-- If the normal speed of both sides is lowered by b, the top closes earlier by the original closing time W/y multiplied by b/(y + b). -/
theorem closing_time_saving_of_slower_sides (W y b : ℝ) (hW : 0 < W) (hy : 0 < y) (hb : 0 < b) :
    W / y - W / (y + b) = W / y * b / (y + b) := by
  field_simp
  ring

end ClosingTimeOfAGaasRidge
